import Mathlib

/-!
# Space-charge current limit and cluster gain at finite injection speed

Singly charged ions of mass M cross a planar gap of width dd in steady, collisionless, electron-free flow, entering at speed v0 and leaving at v1 after transit time tau. At time t after entry their speed is v0+a·t+k·t²/2, where k=eJ/(ε₀M) for current density J. The exit conditions give k=6(v0+v1)/tau²−12dd/tau³, written kk, and the entrance acceleration a=6dd/tau²−(4v0+2v1)/tau. With w=v0+v1, the limiting flow (greatest current) has tau=3dd/w, k=ks and speed vs, least at time tb.

The gain is the limiting dopant flux of a cluster (mass M) over that of a monomer (mass m), at equal dd, v1 and injection energy W. With E the final energy per dopant atom, b=√(W/E) is the monomer's v0/v1, and r=√(m/M). The gain divided by its value for ions starting from rest is gg=((1+r·b)/(1+b))³, and yy=(1−r)b/(1+b).
-/

open Real

namespace SpaceChargeCurrentLimitAndCluster

/-- With a and k given by their expressions in the transit time, the speed v0 + a·tau + k·tau²/2 equals the exit speed v1. -/
theorem speed_at_transit_time_eq_exit_speed (tau v0 v1 dd : ℝ) (htau : 0 < tau) (hv0 : 0 < v0) (hv1 : 0 < v1) (hdd : 0 < dd) :
    v0 + (6 * dd / tau ^ 2 - (4 * v0 + 2 * v1) / tau) * tau + (6 * (v0 + v1) / tau ^ 2 - 12 * dd / tau ^ 3) * tau ^ 2 / 2 = v1 := by
  field_simp
  ring

/-- For ions starting from rest, the derivative of k with respect to the transit time is 12(3dd − v1·tau)/tau⁴. -/
theorem deriv_current_parameter_for_start_from_rest (tau v1 dd : ℝ) (htau : 0 < tau) (hv1 : 0 < v1) (hdd : 0 < dd) :
    deriv (fun tau ↦ 6 * (0 + v1) / tau ^ 2 - 12 * dd / tau ^ 3) tau = 12 * (3 * dd - v1 * tau) / tau ^ 4 := by
  have hder : HasDerivAt (fun tau ↦ 6 * (0 + v1) / tau ^ 2 - 12 * dd / tau ^ 3) _ tau :=
    ((hasDerivAt_const _ (6 * (0 + v1))).fun_div ((hasDerivAt_id' _).fun_pow 2) (by positivity)).fun_sub ((hasDerivAt_const _ (12 * dd)).fun_div ((hasDerivAt_id' _).fun_pow 3) (by positivity))
  rw [hder.deriv]
  field_simp
  ring

/-- For any positive transit time, the difference between ks = 2w³/(9dd²) and kk equals 2(w·tau − 3dd)²(w·tau + 6dd)/(9dd²·tau³). -/
theorem limit_minus_current_parameter_factorization (tau v0 v1 dd kk w ks : ℝ) (htau : 0 < tau) (hv0 : 0 < v0) (hv1 : 0 < v1) (hdd : 0 < dd)
    (ekk : kk = 6 * (v0 + v1) / tau ^ 2 - 12 * dd / tau ^ 3) (ew : w = v0 + v1)
    (eks : ks = 2 * w ^ 3 / (9 * dd ^ 2)) :
    ks - kk = 2 * (w * tau - 3 * dd) ^ 2 * (w * tau + 6 * dd) / (9 * dd ^ 2 * tau ^ 3) := by
  subst eks ew ekk
  field_simp
  ring

/-- At the transit time 3dd/w of the limiting flow, the entrance acceleration is −2v0·w/(3dd). -/
theorem entrance_acceleration_of_limiting_flow (v0 v1 dd w : ℝ) (hv0 : 0 < v0) (hv1 : 0 < v1) (hdd : 0 < dd) (ew : w = v0 + v1) :
    6 * dd / (3 * dd / w) ^ 2 - (4 * v0 + 2 * v1) / (3 * dd / w) = (-2) * v0 * w / (3 * dd) := by
  subst ew
  field_simp
  ring

/-- In the limiting flow, the ion speed at time t is v0·v1/w + ks(t − tb)²/2, with tb = 3v0·dd/w². -/
theorem speed_in_limiting_flow_completed_square (t v0 v1 dd w ks tb vs : ℝ) (ht : 0 < t) (hv0 : 0 < v0) (hv1 : 0 < v1) (hdd : 0 < dd)
    (ew : w = v0 + v1) (eks : ks = 2 * w ^ 3 / (9 * dd ^ 2)) (etb : tb = 3 * v0 * dd / w ^ 2)
    (evs : vs = v0 + (6 * dd / (3 * dd / w) ^ 2 - (4 * v0 + 2 * v1) / (3 * dd / w)) * t + (6 * (v0 + v1) / (3 * dd / w) ^ 2 - 12 * dd / (3 * dd / w) ^ 3) * t ^ 2 / 2) :
    vs = v0 * v1 / w + ks * (t - tb) ^ 2 / 2 := by
  subst evs etb eks ew
  field_simp
  ring

/-- The relative gain gg equals (1 − yy)³. -/
theorem relative_gain_eq_cube (b r gg yy : ℝ) (hb : 0 < b) (hr : 0 < r) (egg : gg = ((1 + r * b) / (1 + b)) ^ 3)
    (eyy : yy = (1 - r) * b / (1 + b)) :
    gg = (1 - yy) ^ 3 := by
  subst eyy egg
  field_simp
  ring

/-- The derivative of the relative gain with respect to b = √(W/E) is −3(1 − r) at b = 0. -/
theorem deriv_relative_gain_at_zero_injection (r : ℝ) (hr : 0 < r) :
    deriv (fun b ↦ ((1 + r * b) / (1 + b)) ^ 3) 0 = (-3) * (1 - r) := by
  have hder : HasDerivAt (fun b ↦ ((1 + r * b) / (1 + b)) ^ 3) _ 0 :=
    ((((hasDerivAt_id' _).const_mul r).const_add 1).fun_div ((hasDerivAt_id' _).const_add 1) (by positivity)).fun_pow 3
  rw [hder.deriv]
  ring

/-- The relative gain minus its first-order approximation 1 − 3(1 − r)b is exactly 3(1 − r)b²/(1 + b) + yy²(3 − yy). -/
theorem relative_gain_first_order_remainder (b r gg yy : ℝ) (hb : 0 < b) (hr : 0 < r) (egg : gg = ((1 + r * b) / (1 + b)) ^ 3)
    (eyy : yy = (1 - r) * b / (1 + b)) :
    gg - 1 + 3 * (1 - r) * b = 3 * (1 - r) * b ^ 2 / (1 + b) + yy ^ 2 * (3 - yy) := by
  subst eyy egg
  field_simp
  ring

/-- At the transit time 3dd/(v1 + 2v0), which corresponds to zero entrance field, k equals the Child–Langmuir value 2v1³/(9dd²) times 1 + 3(v0/v1) − 4(v0/v1)³. -/
theorem current_parameter_at_zero_entrance_field (v0 v1 dd : ℝ) (hv0 : 0 < v0) (hv1 : 0 < v1) (hdd : 0 < dd) :
    6 * (v0 + v1) / (3 * dd / (v1 + 2 * v0)) ^ 2 - 12 * dd / (3 * dd / (v1 + 2 * v0)) ^ 3 = 2 * v1 ^ 3 * (1 + 3 * v0 / v1 - 4 * (v0 / v1) ^ 3) / (9 * dd ^ 2) := by
  field_simp
  ring

/-- For the speed ratio b = v0/v1, and in units of the Child–Langmuir current density at the same exit speed, the limiting current density (1 + b)³ exceeds the zero-entrance-field value (1 − b)(1 + 2b)² by 3b² + 5b³. -/
theorem limiting_minus_zero_field_current (b : ℝ) (hb : 0 < b) :
    (1 + b) ^ 3 - (1 - b) * (1 + 2 * b) ^ 2 = 3 * b ^ 2 + 5 * b ^ 3 := by
  ring

end SpaceChargeCurrentLimitAndCluster
